import Mathlib

/-!
# Gate-to-drain Meyer capacitance of a long FinFET

An n-channel silicon FinFET has a long channel and a gate that controls both sidewalls of the fin. The model assumes a gradual channel in strong inversion, no dopant or fixed insulator charge, pure drift with constant mobility, a constant threshold voltage and quasi-static operation. Overlap and fringe capacitances are left out.

Ct is the total insulator capacitance of both sidewalls together. a is the gate-to-source voltage minus the threshold voltage, and b is the gate-to-drain voltage minus the threshold voltage. Both are positive, so the transistor is not saturated. In this model the gate charge is 2·Ct·(a² + a·b + b²)/(3·(a + b)). The gate-to-drain capacitance is its derivative with respect to b at fixed a.
-/

open Real

namespace GateToDrainMeyerCapacitanceOf

/-- The derivative of the gate charge with respect to b at fixed a, which is the gate-to-drain capacitance, equals (2·Ct/3)·(1 − a²/(a + b)²). -/
theorem gate_drain_capacitance_eq (a b Ct : ℝ) (ha : 0 < a) (hb : 0 < b) (hCt : 0 < Ct) :
    deriv (fun b ↦ 2 * Ct * (a ^ 2 + a * b + b ^ 2) / (3 * (a + b))) b = 2 * Ct / 3 * (1 - a ^ 2 / (a + b) ^ 2) := by
  have hder : HasDerivAt (fun b ↦ 2 * Ct * (a ^ 2 + a * b + b ^ 2) / (3 * (a + b))) _ b :=
    (((((hasDerivAt_id' _).const_mul a).const_add (a ^ 2)).fun_add ((hasDerivAt_id' _).fun_pow 2)).const_mul (2 * Ct)).fun_div (((hasDerivAt_id' _).const_add a).const_mul 3) (by positivity)
  rw [hder.deriv]
  field_simp
  ring

/-- At zero drain-to-source voltage, where b equals a, the gate-to-drain capacitance is half the total insulator capacitance. -/
theorem gate_drain_capacitance_at_zero_drain_voltage (a Ct : ℝ) (ha : 0 < a) (hCt : 0 < Ct) :
    deriv (fun b ↦ 2 * Ct * (a ^ 2 + a * b + b ^ 2) / (3 * (a + b))) a = Ct / 2 := by
  have hder : HasDerivAt (fun b ↦ 2 * Ct * (a ^ 2 + a * b + b ^ 2) / (3 * (a + b))) _ a :=
    (((((hasDerivAt_id' _).const_mul a).const_add (a ^ 2)).fun_add ((hasDerivAt_id' _).fun_pow 2)).const_mul (2 * Ct)).fun_div (((hasDerivAt_id' _).const_add a).const_mul 3) (by positivity)
  rw [hder.deriv]
  field_simp
  ring

end GateToDrainMeyerCapacitanceOf
